import Mathlib

/-!
# Mean gain of a CCD multiplication register and its response to clock drift

In each stage of a CCD multiplication register, every electron independently frees one more electron with probability q > 0, or none. New electrons start multiplying in the next stage; no other charge is lost or added. One stage has the generating function f(z) = (1 − q)z + qz², with z the auxiliary variable, and two stages have f(f(z)). The derivative at z = 1 is the mean gain; for S stages this is G = (1 + q)^S.

The probability q grows with clock amplitude V as exp(V/V₀), with V₀ a constant voltage scale. A drift δ thus replaces q by q·exp(y), where y = δ/V₀. The sensitivity d(ln G)/dV equals r·(ln G)/V₀, where r is the ratio of q/(1 + q) to ln(1 + q). In the theorems, log is the natural logarithm.
-/

open Real

namespace MeanGainOfACcdMultiplication

/-- The two-stage generating function f(f(z)) has derivative (1 + q)² at z = 1. This is the mean number of electrons leaving two stages per input electron. -/
theorem two_stage_mean_gain (q : ℝ) (hq : 0 < q) :
    deriv (fun z ↦ (1 - q) * ((1 - q) * z + q * z ^ 2) + q * ((1 - q) * z + q * z ^ 2) ^ 2) 1 = (1 + q) ^ 2 := by
  have hder : HasDerivAt (fun z ↦ (1 - q) * ((1 - q) * z + q * z ^ 2) + q * ((1 - q) * z + q * z ^ 2) ^ 2) _ 1 :=
    ((((hasDerivAt_id' _).const_mul (1 - q)).fun_add (((hasDerivAt_id' _).fun_pow 2).const_mul q)).const_mul (1 - q)).fun_add (((((hasDerivAt_id' _).const_mul (1 - q)).fun_add (((hasDerivAt_id' _).fun_pow 2).const_mul q)).fun_pow 2).const_mul q)
  rw [hder.deriv]
  ring

/-- For q > 0, the difference ln(1 + q) − q/(1 + q) between the denominator and the numerator of r has derivative q/(1 + q)² with respect to q. -/
theorem deriv_log_stage_gain_minus_fraction (q : ℝ) (hq : 0 < q) :
    deriv (fun q ↦ log (1 + q) - q / (1 + q)) q = q / (1 + q) ^ 2 := by
  have hder : HasDerivAt (fun q ↦ log (1 + q) - q / (1 + q)) _ q :=
    (((hasDerivAt_id' _).const_add 1).log (by positivity)).fun_sub ((hasDerivAt_id' _).fun_div ((hasDerivAt_id' _).const_add 1) (by positivity))
  rw [hder.deriv]
  field_simp
  ring

/-- The mean gain of one stage after a drift, 1 + q·exp(y), divided by its value 1 + q before the drift, equals 1 + [q/(1 + q)]·(exp(y) − 1). -/
theorem stage_gain_ratio_under_drift (q y : ℝ) (hq : 0 < q) :
    (1 + q * exp y) / (1 + q) = 1 + q / (1 + q) * (exp y - 1) := by
  field_simp
  ring

end MeanGainOfACcdMultiplication
